import Mathlib

/-!
# Mott threshold of a doped semiconductor with strain-split valleys

A doped semiconductor has four isotropic, parabolic conduction valleys. At zero temperature its electrons screen a donor in the Thomas–Fermi approximation. Let y be a valley's Fermi wavenumber times the effective Bohr radius a. The donor loses its bound state (the Mott threshold) when the four y sum to Ck = πx²/4, where x is the critical screening wavenumber times a. The electron density is proportional to the sum of the y³, which is Ck³/16 at threshold for degenerate valleys.

Strain rigidly lowers one valley by an energy Δ. A common chemical potential requires y₁² − y₂² = Δ/E*, where y₁ belongs to the lowered valley, y₂ to each other valley, and E* is the effective Rydberg energy. Define w = √(1 + 8Δ/(Ck²E*)). For 1 ≤ w ≤ 3 the threshold values are y₁ = Ck(3w − 1)/8 and y₂ = Ck(3 − w)/8.
-/

open Real

namespace MottThresholdOfADopedSemiconductor

/-- The scaled Fermi wavenumbers y₁ = Ck(3w − 1)/8 of the lowered valley and y₂ = Ck(3 − w)/8 of the three upper valleys satisfy the threshold condition y₁ + 3y₂ = Ck. -/
theorem split_valley_wavenumbers_sum_to_threshold (w Ck : ℝ) (hw : 0 < w) (hCk : 0 < Ck) :
    Ck * (3 * w - 1) / 8 + 3 * Ck * (3 - w) / 8 = Ck := by
  ring

/-- The scaled Fermi wavenumbers of the lowered and upper valleys satisfy y₁² − y₂² = Ck²(w² − 1)/8, which is Δ/E* by the definition of w. -/
theorem split_valley_wavenumbers_difference_of_squares (w Ck : ℝ) (hw : 0 < w) (hCk : 0 < Ck) :
    (Ck * (3 * w - 1) / 8) ^ 2 - (Ck * (3 - w) / 8) ^ 2 = Ck ^ 2 * (w ^ 2 - 1) / 8 := by
  ring

/-- The sum y₁³ + 3y₂³ divided by its unstrained value Ck³/16 equals 1 + (3/4)(w − 1)²(w + 2). For 1 ≤ w ≤ 3 this is the ratio of the critical density with one valley lowered to the unstrained one. -/
theorem critical_density_ratio_one_valley_lowered (w Ck : ℝ) (hw : 0 < w) (hCk : 0 < Ck) :
    ((Ck * (3 * w - 1) / 8) ^ 3 + 3 * (Ck * (3 - w) / 8) ^ 3) / (Ck ^ 3 / 16) = 1 + 3 / 4 * (w - 1) ^ 2 * (w + 2) := by
  field_simp
  ring

/-- When one valley is raised until it is empty and the other three each have y = Ck/3, the sum of the y³, which is proportional to the critical density, is 16/9 times its unstrained value Ck³/16. -/
theorem critical_density_ratio_one_valley_raised_and_empty (Ck : ℝ) (hCk : 0 < Ck) :
    3 * (Ck / 3) ^ 3 / (Ck ^ 3 / 16) = 16 / 9 := by
  field_simp
  ring

end MottThresholdOfADopedSemiconductor
